import Mathlib

/-!
# Multipole coefficients of the polarisation interaction in a dielectric sphere

A spherical nanocrystal of radius R and static relative permittivity ea lies in an infinite matrix of static relative permittivity eb. Both media are local and isotropic, with a sharp boundary. For two electrons inside, at radii r and r′ and relative angle θ, the polarisation part of their interaction is (e²/R) Σₗ gₗ (rr′/R²)ˡ Pₗ(cos θ). Here e² is the squared elementary charge over 4πε₀, and Pₗ is a Legendre polynomial. The electrostatic boundary conditions give gₗ = (l+1)(ea − eb)/(ea[l·ea + (l+1)·eb]), which is taken as given. The theorems are algebraic steps in rewriting these coefficients for an electron's polarisation self-energy. The symbol p is the multipole order l, treated as any positive real number, so the monopole l = 0 is excluded. The symbol w stands for the ratio η = eb/(ea + eb).
-/

open Real

namespace MultipoleCoefficientsOfThePolarisationInteraction

/-- For positive permittivities and positive order p, the multipole coefficient equals κ(p + 1)/(p + η), where κ = (ea − eb)/(ea(ea + eb)) and η = eb/(ea + eb). -/
theorem multipole_coefficient_factorisation (p ea eb : ℝ) (hp : 0 < p) (hea : 0 < ea) (heb : 0 < eb) :
    (p + 1) * (ea - eb) / (ea * (p * ea + (p + 1) * eb)) = (ea - eb) / (ea * (ea + eb)) * (p + 1) / (p + eb / (ea + eb)) := by
  field_simp
  ring

/-- For positive p and w, the order-dependent factor (p + 1)/(p + w) of the multipole coefficient splits into 1 plus the remainder (1 − w)/(p + w). -/
theorem multipole_order_factor_eq_one_plus_remainder (w p : ℝ) (hw : 0 < w) (hp : 0 < p) :
    (p + 1) / (p + w) = 1 + (1 - w) / (p + w) := by
  field_simp
  ring

end MultipoleCoefficientsOfThePolarisationInteraction
